import Mathlib

/-!
# Quadrupole-induced absorption: angular sum, branch fractions and rotational shift

The quadrupole field of a freely rotating, rigid linear molecule induces a dipole in an isotropically polarisable partner, so the pair absorbs radiation.

In the first theorem, x, y, z are the Cartesian components of the intermolecular separation and rr is its length R. The functions f0, f1, f2, f3, f4 are the real forms of √(4π/5)Y₂ₘ/R³, the spatial factors of the quadrupole potential.

In the second, J is the initial rotational quantum number of the molecule supplying the quadrupole. The fractions of that level's strength going to J+2, J and J−2 are wS, wQ and wO; their formulas are taken as given.

In the third, x is the rotational quantum number, treated as continuous, and y ↦ y(y+1) is the rotor energy in units of hcB, with B the rotational constant as a wavenumber.
-/

open Real

namespace QuadrupoleInducedAbsorptionAngularSumBranch

/-- At a separation with positive components x, y, z, the squares of the five real spatial factors of the quadrupole potential sum to 1/R⁶. -/
theorem quadrupole_harmonics_sum_of_squares (x y z rr f0 f1 f2 f3 f4 : ℝ) (hx : 0 < x) (hy : 0 < y) (hz : 0 < z)
    (err : rr = √(x ^ 2 + y ^ 2 + z ^ 2)) (ef0 : f0 = (3 * z ^ 2 - rr ^ 2) / (2 * rr ^ 5))
    (ef1 : f1 = √3 * x * z / rr ^ 5) (ef2 : f2 = √3 * y * z / rr ^ 5)
    (ef3 : f3 = √3 * x * y / rr ^ 5) (ef4 : f4 = √3 * (x ^ 2 - y ^ 2) / (2 * rr ^ 5)) :
    f0 ^ 2 + f1 ^ 2 + f2 ^ 2 + f3 ^ 2 + f4 ^ 2 = 1 / rr ^ 6 := by
  subst ef4 ef3 ef2 ef1 ef0 err
  grind

/-- The given fractions for the branches ΔJ = +2, 0 and −2 sum to 1 for every real J at which their denominators are nonzero. -/
theorem quadrupole_branch_fractions_sum_to_one (J wO wQ wS : ℝ) (hne : 2 * (2 * J - 1) * (2 * J + 1) ≠ 0)
    (hne1 : (2 * J - 1) * (2 * J + 3) ≠ 0) (hne2 : 2 * (2 * J + 1) * (2 * J + 3) ≠ 0)
    (ewO : wO = 3 * J * (J - 1) / (2 * (2 * J - 1) * (2 * J + 1)))
    (ewQ : wQ = J * (J + 1) / ((2 * J - 1) * (2 * J + 3)))
    (ewS : wS = 3 * (J + 1) * (J + 2) / (2 * (2 * J + 1) * (2 * J + 3))) :
    wS + wQ + wO = 1 := by
  subst ewS ewQ ewO
  grind

/-- For x > 0, the rigid-rotor energy difference between levels x + 2 and x equals twice the derivative of the energy with respect to the quantum number at the midpoint x + 1. -/
theorem rotor_energy_gap_eq_twice_midpoint_slope (x : ℝ) (hx : 0 < x) :
    (x + 2) * (x + 3) - x * (x + 1) = 2 * deriv (fun y ↦ y * (y + 1)) (x + 1) := by
  have hder : HasDerivAt (fun y ↦ y * (y + 1)) _ (x + 1) :=
    (hasDerivAt_id' _).fun_mul ((hasDerivAt_id' _).add_const 1)
  rw [hder.deriv]
  ring

end QuadrupoleInducedAbsorptionAngularSumBranch
